import Mathlib

/-!
# Pairwise annihilation of threading dislocations in a growing layer

Threading dislocations of two classes, with opposite Burgers vectors and densities ρ₊ and ρ₋, annihilate in opposite pairs as a layer grows. Lines are dilute and uncorrelated, and none are created. The total density ρ = ρ₊ + ρ₋ (lines per unit area) then obeys dρ/dx = −2Kρ₊ρ₋, where x is the layer thickness and K the constant capture area swept per unit thickness. The length cc is K/2.

The first four theorems concern equal classes, where dρ/dx = −cc·ρ². In them p is the initial density, ρ = p/(1 + cc·p·x), and f = ρ/p = 1/(1 + cc·p·x) is the surviving fraction. In the last theorem p is instead the total density at the current height, and d = ρ₊ − ρ₋ is the imbalance between the classes. All variables are positive, and log is the natural logarithm.
-/

open Real

namespace PairwiseAnnihilationOfThreadingDislocationsIn

/-- The dislocation density ρ = p/(1 + cc·p·x) satisfies dρ/dx = −cc·ρ² at every positive thickness x. -/
theorem density_satisfies_quadratic_rate_equation (x p cc : ℝ) (hx : 0 < x) (hp : 0 < p) (hcc : 0 < cc) :
    deriv (fun x ↦ p / (1 + cc * p * x)) x = (-cc) * (p / (1 + cc * p * x)) ^ 2 := by
  have hder : HasDerivAt (fun x ↦ p / (1 + cc * p * x)) _ x :=
    (hasDerivAt_const _ p).fun_div (((hasDerivAt_id' _).const_mul (cc * p)).const_add 1) (by positivity)
  rw [hder.deriv]
  field_simp
  ring

/-- At fixed thickness, the logarithmic sensitivity of the density to its initial value, p·∂(log ρ)/∂p, equals the surviving fraction f. -/
theorem sensitivity_to_initial_density_eq_surviving_fraction (x p cc : ℝ) (hx : 0 < x) (hp : 0 < p) (hcc : 0 < cc) :
    p * deriv (fun p ↦ log (p / (1 + cc * p * x))) p = 1 / (1 + cc * p * x) := by
  have hder : HasDerivAt (fun p ↦ log (p / (1 + cc * p * x))) _ p :=
    ((hasDerivAt_id' _).fun_div ((((hasDerivAt_id' _).const_mul cc).mul_const x).const_add 1) (by positivity)).log (by positivity)
  rw [hder.deriv]
  field_simp
  ring

/-- The relative shortfall of the density from 1/(cc·x), namely 1 − cc·x·ρ, equals the surviving fraction f. -/
theorem shortfall_from_inverse_thickness_law_eq_surviving_fraction (x p cc : ℝ) (hx : 0 < x) (hp : 0 < p) (hcc : 0 < cc) :
    1 - cc * x * p / (1 + cc * p * x) = 1 / (1 + cc * p * x) := by
  field_simp
  ring

/-- At fixed initial density, the logarithmic slope of the density against thickness, x·∂(log ρ)/∂x, equals −(1 − f), where f is the surviving fraction. -/
theorem log_slope_eq_neg_annihilated_fraction (x p cc : ℝ) (hx : 0 < x) (hp : 0 < p) (hcc : 0 < cc) :
    x * deriv (fun x ↦ log (p / (1 + cc * p * x))) x = -(1 - 1 / (1 + cc * p * x)) := by
  have hder : HasDerivAt (fun x ↦ log (p / (1 + cc * p * x))) _ x :=
    ((hasDerivAt_const _ p).fun_div (((hasDerivAt_id' _).const_mul (cc * p)).const_add 1) (by positivity)).log (by positivity)
  rw [hder.deriv]
  field_simp
  ring

/-- For class densities ρ₊ = (p + d)/2 and ρ₋ = (p − d)/2 and K = 2·cc, the loss rate 2Kρ₊ρ₋ equals cc·(p² − d²). Here p is the current total density and d the imbalance. -/
theorem loss_rate_for_unequal_classes (p cc d : ℝ) (hp : 0 < p) (hcc : 0 < cc) (hd : 0 < d) :
    2 * (2 * cc) * ((p + d) / 2) * ((p - d) / 2) = cc * (p ^ 2 - d ^ 2) := by
  ring

end PairwiseAnnihilationOfThreadingDislocationsIn
